import Mathlib

/-!
# Threefold hindered rotor: two algebraic steps in the high-barrier limit

A methyl group turns through the angle γ against a hydroxyl group, with Hamiltonian H = Fp² + (V₃/2)(1 − cos 3γ), where p = −i d/dγ, F is a constant rotational constant and V₃ is the barrier height. With x = 3γ/2 and energies in units of 9F/4, the potential is s sin²x, where s = 4V₃/(9F). For large s, expansion about one minimum with y = s^(1/4)·x gives a harmonic oscillator perturbed by −y⁴/3. The symbol v is the oscillator's quantum number, treated as a real variable. Ladder operators give ⟨y⁴⟩ = [(v+1)(v+2) + (2v+1)² + v(v−1)]/4, and first-order perturbation theory gives the levels (2v+1)√s − (2v²+2v+1)/4. The symbol z stands for √s, so the barrier top lies at z² and the approximate v = 1 level at 3z − 5/4. The theorems verify two algebraic steps of this treatment.
-/

open Real

namespace ThreefoldHinderedRotorTwoAlgebraicSteps

/-- For v > 0, the ladder-operator expression [(v+1)(v+2) + (2v+1)² + v(v−1)]/4 for ⟨y⁴⟩ equals (3/4)(2v² + 2v + 1). -/
theorem quartic_expectation_ladder_sum_simplifies (v : ℝ) (hv : 0 < v) :
    ((v + 1) * (v + 2) + (2 * v + 1) ^ 2 + v * (v - 1)) / 4 = 3 * (2 * v ^ 2 + 2 * v + 1) / 4 := by
  ring

/-- The expression z² − 3z + 5/4, which for z = √s is the barrier top minus the approximate v = 1 level in units of 9F/4, factors as (z − 1/2)(z − 5/2). -/
theorem barrier_top_minus_first_excited_level_factorizes (z : ℝ) :
    z ^ 2 - 3 * z + 5 / 4 = (z - 1 / 2) * (z - 5 / 2) := by
  ring

end ThreefoldHinderedRotorTwoAlgebraicSteps
